import Mathlib

/-!
# Detector and rocking steps in reciprocal space for Bragg coherent imaging

A crystal scatters a monochromatic plane wave elastically near a Bragg peak G. The scattering vector is Q = k_f − k_i, and both wavevectors have length k. Axes are fixed in the crystal: axis 3 lies along G, and axis 1 lies perpendicular to G in the scattering plane. With th the Bragg angle, k_i = k(cos th, 0, −sin th) and k_f = k(cos th, 0, sin th) at the Bragg condition.

A flat detector stands at distance r, normal to the central diffracted beam. In the detector theorem, t is the displacement across it in the scattering plane, giving the exit angle th + arctan(t/r). In the rocking theorem, t is the crystal's rotation angle about the normal to the scattering plane, giving the glancing angle of incidence th + t and, for the central pixel, the exit angle th − t. Angles are in radians.
-/

open Real

namespace DetectorAndRockingStepsInReciprocal

/-- The axis-1 component of k_f/k is cos(th + arctan(t/r)). For positive r and th, its derivative with respect to the position t on the detector is −sin(th)/r at the centre, t = 0. -/
theorem outgoing_wavevector_axis1_rate_across_detector (r th : ℝ) (hr : 0 < r) (hth : 0 < th) :
    deriv (fun t ↦ cos (th + arctan (t / r))) 0 = (-sin th) / r := by
  have hder : HasDerivAt (fun t ↦ cos (th + arctan (t / r))) _ 0 :=
    (((hasDerivAt_id' _).div_const r).arctan.const_add th).cos
  rw [hder.deriv]
  simp
  ring

/-- For the central pixel, the axis-1 component of Q/k is cos(th − t) − cos(th + t). For positive th, its derivative with respect to the rocking angle t is 2 sin(th) at the Bragg condition, t = 0. -/
theorem scattering_vector_axis1_rate_under_rocking (th : ℝ) (hth : 0 < th) :
    deriv (fun t ↦ cos (th - t) - cos (th + t)) 0 = 2 * sin th := by
  have hder : HasDerivAt (fun t ↦ cos (th - t) - cos (th + t)) _ 0 :=
    ((hasDerivAt_id' _).const_sub th).cos.fun_sub ((hasDerivAt_id' _).const_add th).cos
  rw [hder.deriv]
  ring

end DetectorAndRockingStepsInReciprocal
